import Mathlib

/-!
# Removing the tilt bias from an overlay measurement with two focus settings

The overlay oo1, the offset between a resist grating and a via grating, is estimated as half the difference of readings at wafer orientations 0° and 180°, using wavelength λ. The via grating has pitch p and bars of width p/2, whose tops have mean recess d and edge-to-edge depth difference Δ. Put th = 4πd/λ and KK = pΔ/(πλ). Defocus gives the first diffraction orders the phase +f or −f relative to the zeroth.

The premise, from a thin-phase-screen model to first order in Δ, is that the estimates at these two focus settings are O₊ = oo1 − KK(cot(th/2) + cot f) and O₋ = oo1 − KK(cot(th/2) − cot f). The weight parameter gg stands for tan f · cot(th/2). The four readings have independent errors of standard deviation sg, so O₊ and O₋ each have variance sg²/2.
-/

open Real

namespace RemovingTheTiltBiasFromAn

/-- For positive th, f, KK and oo1, with tan(th/2) and tan f nonzero, the first-order estimates O₊ and O₋, weighted by (1 − tan f/tan(th/2))/2 and (1 + tan f/tan(th/2))/2 respectively, sum to the true overlay oo1. -/
theorem weighted_two_focus_estimate_eq_overlay (th f KK oo1 : ℝ) (hth : 0 < th) (hf : 0 < f) (hKK : 0 < KK) (hoo1 : 0 < oo1)
    (hne : tan (th / 2) ≠ 0) (hne1 : tan f ≠ 0) :
    (1 - tan f / tan (th / 2)) / 2 * (oo1 - KK * (1 / tan (th / 2) + 1 / tan f)) + (1 + tan f / tan (th / 2)) / 2 * (oo1 - KK * (1 / tan (th / 2) - 1 / tan f)) = oo1 := by
  field_simp
  ring

/-- For positive sg and gg, the sum of the squared weights (1 − gg)/2 and (1 + gg)/2, multiplied by the variance sg²/2 of each estimate, equals (sg/2)²(1 + gg²). -/
theorem variance_of_weighted_two_focus_estimate (sg gg : ℝ) (hsg : 0 < sg) (hgg : 0 < gg) :
    (((1 - gg) / 2) ^ 2 + ((1 + gg) / 2) ^ 2) * sg ^ 2 / 2 = (sg / 2) ^ 2 * (1 + gg ^ 2) := by
  ring

end RemovingTheTiltBiasFromAn
